import Mathlib

/-!
# Critical lid thickness of a gas blister in silicon

Two circular blisters lie in proton-implanted silicon. Each lid is a thin, clamped, linear elastic plate under uniform pressure, with small deflection and no residual stress or stretching. Both share the fracture energy G_c, the strength σ_f and the plate modulus Ep = E/(1−ν²) (Young's modulus E, Poisson's ratio ν).

Blister A starts to spread intact at lid thickness x1, central deflection x2 and radius x3; its energy release rate then gives G_c = 8·Ep·x1³·x2²/(3·x3⁴). Lid B ruptures before spreading, at thickness y1, central deflection y2 and radius y3; its radial edge stress then gives σ_f = 4·Ep·y1·y2/y3². A lid survives spreading if it is thicker than the critical thickness hs = 6·Ep·G_c/σ_f². The theorems take these plate relations as premises, with Ep and all six readings positive.
-/

open Real

namespace CriticalLidThicknessOfAGas

/-- The critical thickness inferred from the two blisters equals x1³·x2²·y3⁴/(y1²·y2²·x3⁴), in which the plate modulus Ep has cancelled. -/
theorem critical_thickness_from_blister_readings (Ep x1 x2 x3 y1 y2 y3 hs : ℝ) (hEp : 0 < Ep) (hx1 : 0 < x1) (hx2 : 0 < x2) (hx3 : 0 < x3)
    (hy1 : 0 < y1) (hy2 : 0 < y2) (hy3 : 0 < y3)
    (ehs : hs = 6 * Ep * (8 * Ep * x1 ^ 3 * x2 ^ 2 / (3 * x3 ^ 4)) / (4 * Ep * y1 * y2 / y3 ^ 2) ^ 2) :
    hs = x1 ^ 3 * x2 ^ 2 * y3 ^ 4 / (y1 ^ 2 * y2 ^ 2 * x3 ^ 4) := by
  subst ehs
  field_simp
  ring

/-- With the other readings and Ep fixed, the logarithmic sensitivity of the inferred critical thickness to the thickness of lid A, (x1/hs)·∂hs/∂x1, equals 3. -/
theorem critical_thickness_log_sensitivity_to_spreading_lid_thickness_eq_three (Ep x1 x2 x3 y1 y2 y3 hs : ℝ) (hEp : 0 < Ep) (hx1 : 0 < x1) (hx2 : 0 < x2) (hx3 : 0 < x3)
    (hy1 : 0 < y1) (hy2 : 0 < y2) (hy3 : 0 < y3)
    (ehs : hs = 6 * Ep * (8 * Ep * x1 ^ 3 * x2 ^ 2 / (3 * x3 ^ 4)) / (4 * Ep * y1 * y2 / y3 ^ 2) ^ 2) :
    x1 * deriv (fun x1 ↦ 6 * Ep * (8 * Ep * x1 ^ 3 * x2 ^ 2 / (3 * x3 ^ 4)) / (4 * Ep * y1 * y2 / y3 ^ 2) ^ 2) x1 / hs = 3 := by
  subst ehs
  have hder : HasDerivAt (fun x1 ↦ 6 * Ep * (8 * Ep * x1 ^ 3 * x2 ^ 2 / (3 * x3 ^ 4)) / (4 * Ep * y1 * y2 / y3 ^ 2) ^ 2) _ x1 :=
    ((((((hasDerivAt_id' _).fun_pow 3).const_mul (8 * Ep)).mul_const (x2 ^ 2)).div_const (3 * x3 ^ 4)).const_mul (6 * Ep)).div_const ((4 * Ep * y1 * y2 / y3 ^ 2) ^ 2)
  rw [hder.deriv]
  field_simp
  ring

end CriticalLidThicknessOfAGas
